import Mathlib

/-!
# Electron transfer to an onium cation in a film: sensitivity of the Born shift and scaling of the image energy

An excited donor gives an electron to an onium cation in a film: D* + A⁺ → D⁺ + A. Both are conducting spheres, with radii ra (donor) and rb (acceptor). Film and reference solvent are uniform dielectrics with relative permittivities εf and es. Relative to the solvent, Born solvation shifts the reaction free energy by K/2 times the radius factor 1/ra − 1/rb times the permittivity factor 1/εf − 1/es, where K = e²/(4πε₀). The permittivity mismatch is w = 1 − εf/es.

As a correction, the charged partner, treated as a point charge, polarizes the neutral one at centre distance rr. This image energy is −K/(2εf) times the geometric factor ra³/(rr²(rr² − ra²)), where ra now means the radius of whichever sphere is neutral. The number p scales lengths.
-/

open Real

namespace ElectronTransferToAnOniumCation

/-- For positive, unequal radii, ra times the derivative of the radius factor with respect to ra, divided by that factor, equals −1/(1 − ra/rb). This quantity is ∂ ln|1/ra − 1/rb| / ∂ ln ra. -/
theorem radius_factor_sensitivity_to_log_donor_radius (ra rb : ℝ) (hra : 0 < ra) (hrb : 0 < rb) (hne : 1 / ra - 1 / rb ≠ 0)
    (hne1 : 1 - ra / rb ≠ 0) :
    ra * deriv (fun ra ↦ 1 / ra - 1 / rb) ra / (1 / ra - 1 / rb) = (-1) / (1 - ra / rb) := by
  have hder : HasDerivAt (fun ra ↦ 1 / ra - 1 / rb) _ ra :=
    ((hasDerivAt_const _ 1).fun_div (hasDerivAt_id' _) (by positivity)).sub_const (1 / rb)
  rw [hder.deriv]
  field_simp
  ring

/-- For positive, unequal radii, rb times the derivative of the radius factor with respect to rb, divided by that factor, equals (ra/rb)/(1 − ra/rb). This quantity is ∂ ln|1/ra − 1/rb| / ∂ ln rb. -/
theorem radius_factor_sensitivity_to_log_acceptor_radius (ra rb : ℝ) (hra : 0 < ra) (hrb : 0 < rb) (hne : 1 / ra - 1 / rb ≠ 0)
    (hne1 : 1 - ra / rb ≠ 0) :
    rb * deriv (fun rb ↦ 1 / ra - 1 / rb) rb / (1 / ra - 1 / rb) = ra / rb / (1 - ra / rb) := by
  have hder : HasDerivAt (fun rb ↦ 1 / ra - 1 / rb) _ rb :=
    ((hasDerivAt_const _ 1).fun_div (hasDerivAt_id' _) (by positivity)).const_sub (1 / ra)
  rw [hder.deriv]
  field_simp
  ring

/-- At fixed positive solvent permittivity es, the derivative of the permittivity factor 1/(es(1 − w)) − 1/es with respect to the mismatch w equals 1/es at w = 0, where film and solvent have the same permittivity. -/
theorem permittivity_factor_slope_in_mismatch_at_matched_media (es : ℝ) (hes : 0 < es) (hne : es * (1 - 0) ≠ 0) :
    deriv (fun w ↦ 1 / (es * (1 - w)) - 1 / es) 0 = 1 / es := by
  have hder : HasDerivAt (fun w ↦ 1 / (es * (1 - w)) - 1 / es) _ 0 :=
    ((hasDerivAt_const _ 1).fun_div (((hasDerivAt_id' _).const_sub 1).const_mul es) (by positivity)).sub_const (1 / es)
  rw [hder.deriv]
  field_simp
  ring

/-- Multiplying both the neutral sphere's radius ra and the centre distance rr by p > 0 divides the geometric factor ra³/(rr²(rr² − ra²)) of the image energy by p, for positive, unequal ra and rr. -/
theorem image_energy_geometric_factor_scales_inversely_with_length (p ra rr : ℝ) (hp : 0 < p) (hra : 0 < ra) (hrr : 0 < rr)
    (hne : (p * rr) ^ 2 * ((p * rr) ^ 2 - (p * ra) ^ 2) ≠ 0)
    (hne1 : rr ^ 2 * (rr ^ 2 - ra ^ 2) ≠ 0) :
    (p * ra) ^ 3 / ((p * rr) ^ 2 * ((p * rr) ^ 2 - (p * ra) ^ 2)) = ra ^ 3 / (rr ^ 2 * (rr ^ 2 - ra ^ 2)) / p := by
  field_simp

end ElectronTransferToAnOniumCation
